import Mathlib

/-!
# Recombination through a single trap level at an interface

Electrons and holes recombine at a semiconductor interface through identical single-level traps. Carriers are non-degenerate, bands are flat in equilibrium, and quasi-Fermi levels are constant up to the interface. Capture and emission coefficients keep their equilibrium values. The intrinsic density is g; N0 = g·a and P0 = g/a are the equilibrium electron and hole densities, N1 = g·b and P1 = g/b their values with the Fermi level at the trap level. sn and sp are the electron and hole capture cross-sections, w the reference velocity times the trap density per area. Injection adds D to both densities in the neutral region and shifts the surface potential by u·D in units of kT/q, giving surface densities ns and ps. Trap occupancy is f0 in equilibrium and fs in steady injection. Rates per area: Un, net electron capture; Xn and Xp, equilibrium capture of electrons and holes.
-/

open Real

namespace RecombinationThroughASingleTrapLevel

/-- At the steady trap occupancy fs, the net electron capture rate per area equals the Shockley–Read–Hall rate, written with the surface densities ns and ps. -/
theorem net_electron_capture_eq_shockley_read_hall_rate (g a b sn sp w D u N1 P1 N0 ns P0 ps fs Un : ℝ) (hg : 0 < g) (ha : 0 < a) (hb : 0 < b)
    (hsn : 0 < sn) (hsp : 0 < sp) (hw : 0 < w) (hD : 0 < D) (hu : 0 < u) (eN1 : N1 = g * b)
    (eP1 : P1 = g / b) (eN0 : N0 = g * a) (ens : ns = (N0 + D) * exp (u * D))
    (eP0 : P0 = g / a) (eps : ps = (P0 + D) * exp ((-u) * D))
    (efs : fs = (sn * ns + sp * P1) / (sn * (ns + N1) + sp * (ps + P1)))
    (eUn : Un = w * sn * (ns * (1 - fs) - N1 * fs)) :
    Un = w * sn * sp * (ns * ps - g ^ 2) / (sn * (ns + N1) + sp * (ps + P1)) := by
  subst eUn efs eps eP0 ens eN0 eP1 eN1
  field_simp
  ring

/-- The equilibrium electron capture rate per area equals w·sn·g² divided by the sum of the hole densities P0 and P1. -/
theorem equilibrium_electron_capture_rate (g a b sn w P0 P1 N0 N1 f0 Xn : ℝ) (hg : 0 < g) (ha : 0 < a) (hb : 0 < b) (hsn : 0 < sn)
    (hw : 0 < w) (eP0 : P0 = g / a) (eP1 : P1 = g / b) (eN0 : N0 = g * a) (eN1 : N1 = g * b)
    (ef0 : f0 = N0 / (N0 + N1)) (eXn : Xn = w * sn * N0 * (1 - f0)) :
    Xn = w * sn * g ^ 2 / (P0 + P1) := by
  subst eXn ef0 eN1 eN0 eP1 eP0
  field_simp
  ring

/-- The equilibrium hole capture rate per area equals w·sp·g² divided by the sum of the electron densities N0 and N1. -/
theorem equilibrium_hole_capture_rate (g a b sp w N0 N1 P0 f0 Xp : ℝ) (hg : 0 < g) (ha : 0 < a) (hb : 0 < b) (hsp : 0 < sp)
    (hw : 0 < w) (eN0 : N0 = g * a) (eN1 : N1 = g * b) (eP0 : P0 = g / a)
    (ef0 : f0 = N0 / (N0 + N1)) (eXp : Xp = w * sp * P0 * f0) :
    Xp = w * sp * g ^ 2 / (N0 + N1) := by
  subst eXp ef0 eP0 eN1 eN0
  field_simp

/-- The derivative of the quasi-Fermi level splitting, in units of kT, with respect to the excess density D is (N0 + P0)/g² at D = 0. -/
theorem deriv_quasi_fermi_splitting_at_zero_injection (g a N0 P0 : ℝ) (hg : 0 < g) (ha : 0 < a) (eN0 : N0 = g * a) (eP0 : P0 = g / a) :
    deriv (fun D ↦ log ((g * a + D) * (g / a + D) / g ^ 2)) 0 = (N0 + P0) / g ^ 2 := by
  subst eP0 eN0
  have hder : HasDerivAt (fun D ↦ log ((g * a + D) * (g / a + D) / g ^ 2)) _ 0 :=
    ((((hasDerivAt_id' _).const_add (g * a)).fun_mul ((hasDerivAt_id' _).const_add (g / a))).div_const (g ^ 2)).log (by positivity)
  rw [hder.deriv]
  field_simp
  ring

end RecombinationThroughASingleTrapLevel
